import Mathlib

/-!
# Domain switching in a closed ferroelectric loop

A narrow closed loop of ferroelectric oxide, uniformly polarised at first, is switched by a constant voltage applied from time t = 0. Nuclei of the new polarisation appear independently at random positions, at the constant rate g per length and time. Each has zero initial length and sends out two walls in opposite directions, each at speed w. The loop has length ell, so a single domain closes around it after the time ell/(2w).

The unswitched fraction, averaged over many identical loops, is exp(−E), where E is the mean number of nuclei that have reached a given site, counting also nuclei in regions already switched. Up to the closing time E = g·w·t², which is the Kolmogorov-Avrami-Ishibashi (KAI) law with exponent 2. After it, E = g·(ell·t − ell²/(4w)).
-/

open Real

namespace DomainSwitchingInAClosedFerroelectric

/-- The time derivative of the switched fraction 1 − exp(−g·w·t²) is 2·g·w·t·exp(−g·w·t²). -/
theorem deriv_switched_fraction (t w g : ℝ) (ht : 0 < t) (hw : 0 < w) (hg : 0 < g) :
    deriv (fun t ↦ 1 - exp ((-g) * w * t ^ 2)) t = 2 * g * w * t * exp ((-g) * w * t ^ 2) := by
  have hder : HasDerivAt (fun t ↦ 1 - exp ((-g) * w * t ^ 2)) _ t :=
    (((hasDerivAt_id' _).fun_pow 2).const_mul ((-g) * w)).exp.const_sub 1
  rw [hder.deriv]
  ring

/-- The switching rate 2·g·w·t·exp(−g·w·t²) has the time derivative 2·g·w·(1 − 2·g·w·t²)·exp(−g·w·t²). -/
theorem deriv_switching_rate (t w g : ℝ) (ht : 0 < t) (hw : 0 < w) (hg : 0 < g) :
    deriv (fun t ↦ 2 * g * w * t * exp ((-g) * w * t ^ 2)) t = 2 * g * w * (1 - 2 * g * w * t ^ 2) * exp ((-g) * w * t ^ 2) := by
  have hder : HasDerivAt (fun t ↦ 2 * g * w * t * exp ((-g) * w * t ^ 2)) _ t :=
    ((hasDerivAt_id' _).const_mul (2 * g * w)).fun_mul (((hasDerivAt_id' _).fun_pow 2).const_mul ((-g) * w)).exp
  rw [hder.deriv]
  ring

/-- The value of E/g in the KAI law, w·t², minus its value for the loop after closing, ell·t − ell²/(4w), equals w times the square of the difference between t and the closing time ell/(2w). -/
theorem kai_sub_closed_loop_exponent_div_rate (t w ell : ℝ) (ht : 0 < t) (hw : 0 < w) (hell : 0 < ell) :
    w * t ^ 2 - (ell * t - ell ^ 2 / (4 * w)) = w * (t - ell / (2 * w)) ^ 2 := by
  field_simp
  ring

end DomainSwitchingInAClosedFerroelectric
